import Mathlib

/-!
# Ripple growth on an ion-bombarded resist sidewall

Argon ions strike a photoresist sidewall at grazing angle α with beam flux J_b. The height h(x,t), measured outward, varies only along the horizontal coordinate x, and slopes are small. Each ion removes Y(1 + ℓ ∂²h/∂x²) units of resist of volume Ω, where Y is the flat-wall yield and ℓ > 0 the curvature length. Surface transport carries a volume current κ ∂³h/∂x³ per unit width. In the frame receding with the wall,

∂h/∂t = −w ∂²h/∂x² − κ ∂⁴h/∂x⁴.

In the theorems, w = ΩYℓJ_b sin α > 0 is the drive coefficient of curvature-dependent sputtering, kap = κ > 0 is the smoothing coefficient, and q is the wavenumber. The amplitude of a ripple cos(qx) changes exponentially at the rate σ(q) = w q² − kap q⁴, drive minus smoothing. The fastest-growing ripple has wavenumber q* = √(w/(2 kap)).
-/

open Real

namespace RippleGrowthOnAnIonBombarded

/-- The derivative of the growth rate σ(q) = w q² − kap q⁴ with respect to the wavenumber q vanishes at q* = √(w/(2 kap)). -/
theorem growth_rate_stationary_at_dominant_wavenumber (w kap : ℝ) (hw : 0 < w) (hkap : 0 < kap) :
    deriv (fun q ↦ w * q ^ 2 - kap * q ^ 4) (√(w / (2 * kap))) = 0 := by
  have hder : HasDerivAt (fun q ↦ w * q ^ 2 - kap * q ^ 4) _ (√(w / (2 * kap))) :=
    (((hasDerivAt_id' _).fun_pow 2).const_mul w).fun_sub (((hasDerivAt_id' _).fun_pow 4).const_mul kap)
  rw [hder.deriv]
  grind

/-- At the wavenumber q* = √(w/(2 kap)), the smoothing term kap q*⁴ equals half the drive term w q*². -/
theorem smoothing_is_half_drive_at_dominant_wavenumber (w kap : ℝ) (hw : 0 < w) (hkap : 0 < kap) :
    w * (√(w / (2 * kap))) ^ 2 / 2 - kap * (√(w / (2 * kap))) ^ 4 = 0 := by
  grind

end RippleGrowthOnAnIonBombarded
